import Mathlib

/-!
# Fresnel coefficients and the ellipsometric ratio of a transparent film

A plane wave of wavelength λ falls from vacuum at angle φ on a transparent film of thickness d on a substrate, all isotropic and nonmagnetic. For a medium of index N, let q = √(N² − sin²φ), and y = q for s polarization, y = q/N² for p. At an interface, ya and yb are y on the incident and far sides, and r01 is the reflection coefficient of the field normal to the plane of incidence (electric for s, magnetic for p).

P1, P2 (p polarization) and S1, S2 (s polarization) are the reflection coefficients of the vacuum–film (1) and film–substrate (2) interfaces. XX is the round-trip factor exp(−4πiqd/λ), with the film's q. Coherent multiple reflections give the ellipsometric ratio rr = r_p/r_s = (P1 + P2·XX)(1 + S1·S2·XX)/[(1 + P1·P2·XX)(S1 + S2·XX)]. Physically these six quantities can be negative or complex; here they are taken positive and real.
-/

open Real

namespace FresnelCoefficientsAndTheEllipsometricRatio

/-- For positive ya and yb, the Fresnel coefficient r01 = (ya − yb)/(ya + yb) satisfies the tangential-field continuity condition ya(1 − r01) = yb(1 + r01), where 1 + r01 is the transmission coefficient. -/
theorem fresnel_reflection_satisfies_continuity (ya yb r01 : ℝ) (hya : 0 < ya) (hyb : 0 < yb) (er01 : r01 = (ya - yb) / (ya + yb)) :
    ya * (1 - r01) = yb * (1 + r01) := by
  subst er01
  field_simp
  ring

/-- For positive ya and yb, the transmission coefficients 2ya/(ya + yb) and 2yb/(ya + yb) for the two directions across an interface have the product 1 − r01². -/
theorem transmission_product_eq_one_sub_reflection_sq (ya yb r01 : ℝ) (hya : 0 < ya) (hyb : 0 < yb) (er01 : r01 = (ya - yb) / (ya + yb)) :
    2 * ya / (ya + yb) * (2 * yb / (ya + yb)) = 1 - r01 ^ 2 := by
  subst er01
  field_simp
  ring

/-- For positive real values of all symbols, rr times the denominator of the ellipsometric ratio formula, minus its numerator, equals A·XX² + B·XX + C. Here A = P2·S2·(rr·P1 − S1), B = rr·(S2 + P1·P2·S1) − (P2 + P1·S1·S2) and C = rr·S1 − P1. -/
theorem cleared_ellipsometric_equation_quadratic_in_round_trip_factor (P1 P2 S1 S2 rr XX : ℝ) (hP1 : 0 < P1) (hP2 : 0 < P2) (hS1 : 0 < S1) (hS2 : 0 < S2)
    (hrr : 0 < rr) (hXX : 0 < XX) :
    rr * (1 + P1 * P2 * XX) * (S1 + S2 * XX) - (P1 + P2 * XX) * (1 + S1 * S2 * XX) = P2 * S2 * (rr * P1 - S1) * XX ^ 2 + (rr * (S2 + P1 * P2 * S1) - (P2 + P1 * S1 * S2)) * XX + rr * S1 - P1 := by
  ring

end FresnelCoefficientsAndTheEllipsometricRatio
